import Mathlib

/-!
# Three-cell extrapolation of a charged-defect energy

The energy of a charged defect is computed in three cubic supercells of different edge length L and is taken to follow E0 + a/L + b/L³ exactly. E0 is the energy in the limit of infinite L, and x1, x2, x3 are the values of 1/L. The weights W1, W2, W3 combine the three energies into E0, and V1, V2, V3 combine them into a. D is the common denominator of all six weights. E0, a and b are taken as positive.

In the last theorem, a is the magnitude of the 1/L coefficient for a point charge qe repeated on a simple cubic lattice, with a neutralising background and uniform screening. The dielectric constant is then ε = K/a with K = q²e²α/(8πε₀), where α is the Madelung constant of the lattice, e the elementary charge and ε₀ the vacuum permittivity.
-/

open Real

namespace ThreeCellExtrapolationOfACharged

/-- The sum of the three supercell energies with weights W1, W2, W3 equals the infinite-cell energy E0. -/
theorem weighted_energies_eq_infinite_cell_energy (x1 x2 x3 E0 a b D W1 W2 W3 : ℝ) (hx1 : 0 < x1) (hx2 : 0 < x2) (hx3 : 0 < x3)
    (hE0 : 0 < E0) (ha : 0 < a) (hb : 0 < b) (hne : D ≠ 0)
    (eD : D = x2 * x3 * (x3 ^ 2 - x2 ^ 2) + x3 * x1 * (x1 ^ 2 - x3 ^ 2) + x1 * x2 * (x2 ^ 2 - x1 ^ 2))
    (eW1 : W1 = x2 * x3 * (x3 ^ 2 - x2 ^ 2) / D) (eW2 : W2 = x3 * x1 * (x1 ^ 2 - x3 ^ 2) / D)
    (eW3 : W3 = x1 * x2 * (x2 ^ 2 - x1 ^ 2) / D) :
    W1 * (E0 + a * x1 + b * x1 ^ 3) + W2 * (E0 + a * x2 + b * x2 ^ 3) + W3 * (E0 + a * x3 + b * x3 ^ 3) = E0 := by
  subst eW3 eW2 eW1 eD
  grind

/-- The sum of the three supercell energies with weights V1, V2, V3 equals a, the coefficient of 1/L. -/
theorem weighted_energies_eq_inverse_length_coefficient (x1 x2 x3 E0 a b D V1 V2 V3 : ℝ) (hx1 : 0 < x1) (hx2 : 0 < x2) (hx3 : 0 < x3)
    (hE0 : 0 < E0) (ha : 0 < a) (hb : 0 < b) (hne : D ≠ 0)
    (eD : D = x2 * x3 * (x3 ^ 2 - x2 ^ 2) + x3 * x1 * (x1 ^ 2 - x3 ^ 2) + x1 * x2 * (x2 ^ 2 - x1 ^ 2))
    (eV1 : V1 = (x2 ^ 3 - x3 ^ 3) / D) (eV2 : V2 = (x3 ^ 3 - x1 ^ 3) / D)
    (eV3 : V3 = (x1 ^ 3 - x2 ^ 3) / D) :
    V1 * (E0 + a * x1 + b * x1 ^ 3) + V2 * (E0 + a * x2 + b * x2 ^ 3) + V3 * (E0 + a * x3 + b * x3 ^ 3) = a := by
  subst eV3 eV2 eV1 eD
  grind

/-- For the dielectric constant ε = K/a, the derivative of ln ε with respect to ln a, written as (dε/da)·a/ε, is −1. -/
theorem dielectric_constant_log_log_slope_eq_neg_one (a K : ℝ) (ha : 0 < a) (hK : 0 < K) :
    deriv (fun a ↦ K / a) a * a / (K / a) = -1 := by
  have hder : HasDerivAt (fun a ↦ K / a) _ a :=
    (hasDerivAt_const _ K).fun_div (hasDerivAt_id' _) (by positivity)
  rw [hder.deriv]
  field_simp
  ring

end ThreeCellExtrapolationOfACharged
